import Mathlib

/-!
# Hole diffusion current of a p–n guard ring and the band-gap sensitivity of the inferred diffusion velocity

A p⁺ guard ring of junction area ar injects holes into a long n-region with donor density nn, at forward bias vv and low injection. The excess hole density at distance z from the depletion edge is taken as (nsq/nn)·(exp(qq·vv·xx) − 1)·exp(−z/Lp). Here nsq is the squared intrinsic density, qq the elementary charge, xx = 1/kT, Dp the hole diffusivity, tau the hole lifetime, and Lp = √(Dp·tau) the diffusion length. Irs is the ring's diffusion current.

The velocity Dp/Lp is inferred from a similarly doped test diode at temperature T₂, with xb = 1/kT₂; wp is the logarithm of its current in a fixed unit. Since nsq is proportional to exp(−gap·xb) there, with gap the band gap, the inferred velocity is exp(wp)/exp(−gap·xb) times a gap-independent factor. All variables are assumed positive.
-/

open Real

namespace HoleDiffusionCurrentOfAP

/-- The diffusion current, −qq·ar·Dp times the slope of the excess hole density at z = 0, equals ar·qq·(Dp/Lp)·(nsq/nn)·(exp(qq·vv·xx) − 1). -/
theorem ring_diffusion_current_from_hole_profile (Dp tau nsq nn qq vv xx ar Irs Lp : ℝ) (hDp : 0 < Dp) (htau : 0 < tau) (hnsq : 0 < nsq)
    (hnn : 0 < nn) (hqq : 0 < qq) (hvv : 0 < vv) (hxx : 0 < xx) (har : 0 < ar)
    (eIrs : Irs = (-qq) * ar * Dp * deriv (fun z ↦ nsq / nn * (exp (qq * vv * xx) - 1) * exp ((-z) / √(Dp * tau))) 0)
    (eLp : Lp = √(Dp * tau)) :
    Irs = ar * qq * (Dp / Lp) * nsq / nn * (exp (qq * vv * xx) - 1) := by
  subst eLp eIrs
  have hder : HasDerivAt (fun z ↦ nsq / nn * (exp (qq * vv * xx) - 1) * exp ((-z) / √(Dp * tau))) _ 0 :=
    ((hasDerivAt_id' _).fun_neg.div_const (√(Dp * tau))).exp.const_mul (nsq / nn * (exp (qq * vv * xx) - 1))
  rw [hder.deriv]
  simp
  ring

/-- At fixed test-diode current and temperature, the logarithm of exp(wp)/exp(−gap·xb), the inferred velocity up to a gap-independent factor, has derivative xb = 1/kT₂ with respect to the band gap. -/
theorem deriv_log_inferred_velocity_wrt_gap (wp gap xb : ℝ) (hwp : 0 < wp) (hgap : 0 < gap) (hxb : 0 < xb) :
    deriv (fun gap ↦ log (exp wp / exp ((-gap) * xb))) gap = xb := by
  have hder : HasDerivAt (fun gap ↦ log (exp wp / exp ((-gap) * xb))) _ gap :=
    ((hasDerivAt_const _ (exp wp)).fun_div ((hasDerivAt_id' _).fun_neg.mul_const xb).exp (by positivity)).log (by positivity)
  rw [hder.deriv]
  field_simp
  ring

end HoleDiffusionCurrentOfAP
